import Mathlib

/-!
# Creep closure of a cylindrical channel: incompressible flow and void fraction

A long, empty cylindrical channel of radius a lies in an incompressible metal tube of outer radius b and closes by plane-strain creep under external pressure. In cylindrical coordinates, r is the distance from the axis and th is the polar angle θ. The trial flow is purely radial, with velocity vr = −a²(k + q cos 2θ)/r. Here k is the amplitude of the axisymmetric mode and q is that of a second mode that makes the channel oval. For a circular channel (q = 0), k = −(1/a) da/dt is the closure rate, so the wall moves at da/dt = −ka. Because the metal keeps its volume, B = b² − a² is constant, and the void fraction is f = a²/b² = a²/(a² + B). The quantities r, a, k and B are taken to be positive.
-/

open Real

namespace CreepClosureOfACylindricalChannel

/-- The radial velocity vr = −a²(k + q cos 2θ)/r satisfies ∂vr/∂r = −vr/r, which is the incompressibility condition for a purely radial plane flow. -/
theorem two_mode_radial_flow_is_incompressible (r a k th q vr : ℝ) (hr : 0 < r) (ha : 0 < a) (hk : 0 < k)
    (evr : vr = (-a ^ 2) * (k + q * cos (2 * th)) / r) :
    deriv (fun r ↦ (-a ^ 2) * (k + q * cos (2 * th)) / r) r = (-vr) / r := by
  subst evr
  have hder : HasDerivAt (fun r ↦ (-a ^ 2) * (k + q * cos (2 * th)) / r) _ r :=
    (hasDerivAt_const _ ((-a ^ 2) * (k + q * cos (2 * th)))).fun_div (hasDerivAt_id' _) (by positivity)
  rw [hder.deriv]
  ring

/-- For the void fraction f = a²/(a² + B) at fixed B, the wall velocity −ka times df/da equals −2k f(1 − f). By the chain rule, this product is the rate of change df/dt. -/
theorem void_fraction_rate_eq_neg_two_k_f_one_sub_f (a k B : ℝ) (ha : 0 < a) (hk : 0 < k) (hB : 0 < B) :
    (-k) * a * deriv (fun a ↦ a ^ 2 / (a ^ 2 + B)) a = (-2) * k * a ^ 2 / (a ^ 2 + B) * (1 - a ^ 2 / (a ^ 2 + B)) := by
  have hder : HasDerivAt (fun a ↦ a ^ 2 / (a ^ 2 + B)) _ a :=
    ((hasDerivAt_id' _).fun_pow 2).fun_div (((hasDerivAt_id' _).fun_pow 2).add_const B) (by positivity)
  rw [hder.deriv]
  field_simp
  ring

end CreepClosureOfACylindricalChannel
